import Mathlib

/-!
# Back-diffusion of a trace species against the flow in a showerhead hole

Carrier gas flows steadily from a plenum through a cylindrical hole into a chamber, at molar rate Q, uniform temperature and concentration c. A trace species, uniform over each cross-section, diffuses upstream. Its mole fraction x gives the downstream flux N = c·vs·x − c·Ds·dx/dz.

Here z is the distance from the plenum end, Ls the hole's length, vs the mean gas speed, Ds the diffusion coefficient, xs the mole fraction at the exit, w = z/Ls, and y = vs·Ls/Ds the Péclet number. The parameter qs is an arbitrary dimensionless number. All are positive.

A hole that consumes nothing leaks the species into an absorbing plenum at the rate Q·xs/(eʸ − 1). For equally long holes of different radii with Hagen–Poiseuille flow between the same two pressures, Q ∝ y², so this leak is proportional to y²/(eʸ − 1).
-/

open Real

namespace BackDiffusionOfATraceSpecies

/-- The profile x(z) = xs·exp(−vs·(Ls − z)/Ds) satisfies Ds·dx/dz = vs·x: upstream diffusion cancels downstream convection. -/
theorem exponential_profile_balances_diffusion_and_convection (z Ls vs Ds xs : ℝ) (hz : 0 < z) (hLs : 0 < Ls) (hvs : 0 < vs) (hDs : 0 < Ds)
    (hxs : 0 < xs) :
    Ds * deriv (fun z ↦ xs * exp ((-vs) * (Ls - z) / Ds)) z = vs * xs * exp ((-vs) * (Ls - z) / Ds) := by
  have hder : HasDerivAt (fun z ↦ xs * exp ((-vs) * (Ls - z) / Ds)) _ z :=
    ((((hasDerivAt_id' _).const_sub Ls).const_mul (-vs)).div_const Ds).exp.const_mul xs
  rw [hder.deriv]
  field_simp

/-- For the absorbing-plenum profile x(w) = xs·(exp(y·w) − 1)/(exp(y) − 1), the upstream flux in units of c·vs, (dx/dw)/y − x, equals xs/(exp(y) − 1), independently of w. -/
theorem absorbing_plenum_profile_has_constant_flux (xs y w : ℝ) (hxs : 0 < xs) (hy : 0 < y) (hw : 0 < w) (hne : exp y - 1 ≠ 0) :
    deriv (fun w ↦ xs * (exp (y * w) - 1) / (exp y - 1)) w / y - xs * (exp (y * w) - 1) / (exp y - 1) = xs / (exp y - 1) := by
  have hder : HasDerivAt (fun w ↦ xs * (exp (y * w) - 1) / (exp y - 1)) _ w :=
    ((((hasDerivAt_id' _).const_mul y).exp.sub_const 1).const_mul xs).div_const (exp y - 1)
  rw [hder.deriv]
  field_simp
  ring

/-- For a profile of the shape f(w) = exp(y·w/2)·(cosh(qs·w) + y/(2·qs)·sinh(qs·w)), the upstream flux in units of c·Ds/Ls, df/dw − y·f, equals exp(y·w/2)·(qs − y²/(4·qs))·sinh(qs·w). -/
theorem upstream_flux_of_hyperbolic_profile (y qs w : ℝ) (hy : 0 < y) (hqs : 0 < qs) (hw : 0 < w) :
    deriv (fun w ↦ exp (y * w / 2) * (cosh (qs * w) + y / (2 * qs) * sinh (qs * w))) w - y * exp (y * w / 2) * (cosh (qs * w) + y / (2 * qs) * sinh (qs * w)) = exp (y * w / 2) * (qs - y ^ 2 / (4 * qs)) * sinh (qs * w) := by
  have hder : HasDerivAt (fun w ↦ exp (y * w / 2) * (cosh (qs * w) + y / (2 * qs) * sinh (qs * w))) _ w :=
    (((hasDerivAt_id' _).const_mul y).div_const 2).exp.fun_mul (((hasDerivAt_id' _).const_mul qs).cosh.fun_add (((hasDerivAt_id' _).const_mul qs).sinh.const_mul (y / (2 * qs))))
  rw [hder.deriv]
  field_simp
  ring

/-- The logarithm of y²/(exp(y) − 1), the factor by which the leak varies among equally long holes on one absorbing plenum, has the derivative 2/y − 1/(1 − exp(−y)) with respect to the Péclet number y. -/
theorem log_derivative_of_leak_in_peclet_number (y : ℝ) (hy : 0 < y) (hne : exp y - 1 ≠ 0) (hne1 : 1 - exp (-y) ≠ 0) :
    deriv (fun y ↦ log (y ^ 2 / (exp y - 1))) y = 2 / y - 1 / (1 - exp (-y)) := by
  have hder : HasDerivAt (fun y ↦ log (y ^ 2 / (exp y - 1))) _ y :=
    (((hasDerivAt_id' _).fun_pow 2).fun_div ((hasDerivAt_id' _).exp.sub_const 1) hne).log (by positivity)
  rw [hder.deriv]
  simp only [Real.exp_add, Real.exp_sub, Real.exp_neg]
  field_simp
  ring

end BackDiffusionOfATraceSpecies
